import Mathlib

/-!
# Parallel pumping of the uniform precession in a magnetic film

A uniformly magnetised film (magnetisation M, normal y) lies in an in-plane static field H along z, with a parallel pump field h·cos 2ωt. The unit magnetisation has small components mx, my and obeys the Landau–Lifshitz–Gilbert equation linearised in them; dx, dy stand for their time derivatives, given by explicit formulas as hypotheses. With gyromagnetic ratio γ > 0, wH = γμ₀H, wM = γμ₀M, wN = wH + wM, and p = γμ₀h·cos 2ωt is the instantaneous pump term; aa is the Gilbert damping. The precession energy is proportional to E = (wH·mx² + wN·my²)/2, and mz ≈ 1 − (mx² + my²)/2. Without pump and damping, the angular precession frequency is ws = √(wH·wN). For weak damping and pump, the threshold for amplification on resonance (ω = ws) is h_th = 2·aa·H·(2 + x)√(1 + x)/x, where x = M/H.
-/

open Real

namespace ParallelPumpingOfTheUniformPrecession

/-- The explicit rates dx and dy satisfy the x component of the linearised Landau–Lifshitz–Gilbert equation, dx = −(wN + p)·my − aa·dy. -/
theorem explicit_rates_satisfy_linearised_llg_x (wH wM aa mx my p wN dx dy : ℝ) (hwH : 0 < wH) (hwM : 0 < wM) (haa : 0 < aa)
    (ewN : wN = wH + wM) (edx : dx = ((-(wN + p)) * my - aa * (wH + p) * mx) / (1 + aa ^ 2))
    (edy : dy = ((wH + p) * mx - aa * (wN + p) * my) / (1 + aa ^ 2)) :
    dx = (-(wN + p)) * my - aa * dy := by
  subst edy edx ewN
  field_simp
  ring

/-- The explicit rates dx and dy satisfy the y component of the linearised Landau–Lifshitz–Gilbert equation, dy = (wH + p)·mx + aa·dx. -/
theorem explicit_rates_satisfy_linearised_llg_y (wH wM aa mx my p wN dx dy : ℝ) (hwH : 0 < wH) (hwM : 0 < wM) (haa : 0 < aa)
    (ewN : wN = wH + wM) (edx : dx = ((-(wN + p)) * my - aa * (wH + p) * mx) / (1 + aa ^ 2))
    (edy : dy = ((wH + p) * mx - aa * (wN + p) * my) / (1 + aa ^ 2)) :
    dy = (wH + p) * mx + aa * dx := by
  subst edy edx ewN
  field_simp
  ring

/-- With the explicit rates dx and dy, the rate of change of E, written as wH·mx·dx + wN·my·dy, equals the pump term −p·(mx·dx + my·dy) minus the damping loss aa·(dx² + dy²). -/
theorem energy_rate_eq_pump_work_minus_damping_loss (wH wM aa mx my p wN dx dy : ℝ) (hwH : 0 < wH) (hwM : 0 < wM) (haa : 0 < aa)
    (ewN : wN = wH + wM) (edx : dx = ((-(wN + p)) * my - aa * (wH + p) * mx) / (1 + aa ^ 2))
    (edy : dy = ((wH + p) * mx - aa * (wN + p) * my) / (1 + aa ^ 2)) :
    wH * mx * dx + wN * my * dy = (-p) * (mx * dx + my * dy) - aa * (dx ^ 2 + dy ^ 2) := by
  subst edy edx ewN
  field_simp
  ring

/-- For x = M/H > 0, the logarithm of the factor (2 + x)√(1 + x)/x in the threshold field has derivative (x² − 2x − 4)/(2x(1 + x)(2 + x)) with respect to x. -/
theorem log_derivative_of_threshold_factor (x : ℝ) (hx : 0 < x) :
    deriv (fun x ↦ log ((2 + x) * √(1 + x) / x)) x = (x ^ 2 - 2 * x - 4) / (2 * x * (1 + x) * (2 + x)) := by
  have hder : HasDerivAt (fun x ↦ log ((2 + x) * √(1 + x) / x)) _ x :=
    ((((hasDerivAt_id' _).const_add 2).fun_mul (((hasDerivAt_id' _).const_add 1).sqrt (by positivity))).fun_div (hasDerivAt_id' _) (by positivity)).log (by positivity)
  rw [hder.deriv]
  field_simp
  rw [Real.sq_sqrt (by positivity)]
  ring

/-- At fixed wM, the derivative of the precession frequency ws = √(wH·(wH + wM)) with respect to wH is (wH + wM/2)/ws. -/
theorem precession_frequency_derivative_in_static_field (wH wM wN ws : ℝ) (hwH : 0 < wH) (hwM : 0 < wM) (ewN : wN = wH + wM)
    (ews : ws = √(wH * wN)) :
    deriv (fun wH ↦ √(wH * (wH + wM))) wH = (wH + wM / 2) / ws := by
  subst ews ewN
  have hder : HasDerivAt (fun wH ↦ √(wH * (wH + wM))) _ wH :=
    ((hasDerivAt_id' _).fun_mul ((hasDerivAt_id' _).add_const wM)).sqrt (by positivity)
  rw [hder.deriv]
  ring

end ParallelPumpingOfTheUniformPrecession
